import Mathlib

/-!
# Elmore delay of a relay chain: dissipation, delay per relay and the effect of one cut

Relays in series connect an ideal source of voltage V to an unloaded output. All contacts close together after a mechanical delay tₘ and are then ohmic. Each node starts uncharged and has a constant capacitance to ground.

For three relays, r1, r2, r3 are the contact resistances counted from the source; u1, u2, u3 are the voltage deficits (V minus node voltage) behind these contacts; cur1, cur2, cur3 are the contact currents towards the output.

For equal resistances R and capacitances C, delays are measured in units of RC, and r = tₘ/(RC). The stage lengths a and b count relays, treated as positive reals. A stage of length a is taken to have electrical (Elmore) delay a(a+1)/2 and total delay r + a(a+1)/2. Each stage has its own ideal source, a cut adds no relay or capacitance, and the delays of successive stages add.
-/

open Real

namespace ElmoreDelayOfARelayChain

/-- In a three-relay chain obeying Ohm's law, minus the sum over the nodes of voltage deficit times net inflowing current equals minus the total power dissipated in the contacts. -/
theorem deficit_weighted_currents_eq_dissipation_three_relays (r1 r2 r3 u1 u2 u3 cur1 cur2 cur3 : ℝ) (hr1 : 0 < r1) (hr2 : 0 < r2) (hr3 : 0 < r3)
    (ecur1 : cur1 = u1 / r1) (ecur2 : cur2 = (u2 - u1) / r2) (ecur3 : cur3 = (u3 - u2) / r3) :
    -(u1 * (cur1 - cur2) + u2 * (cur2 - cur3) + u3 * cur3) = -(r1 * cur1 ^ 2 + r2 * cur2 ^ 2 + r3 * cur3 ^ 2) := by
  subst ecur3 ecur2 ecur1
  field_simp
  ring

/-- Lengthening a stage from a to a + 1 relays changes its total delay per relay by (a(a+1)/2 − r)/(a(a+1)), in units of RC. The numerator is the electrical delay of the a-relay stage minus the mechanical delay. -/
theorem change_in_delay_per_relay_on_adding_one_relay (a r : ℝ) (ha : 0 < a) (hr : 0 < r) :
    (r + (a + 1) * (a + 2) / 2) / (a + 1) - (r + a * (a + 1) / 2) / a = (a * (a + 1) / 2 - r) / (a * (a + 1)) := by
  field_simp
  ring

/-- Cutting a chain of a + b relays into two stages of lengths a and b changes the total delay by r − ab, in units of RC. -/
theorem change_in_total_delay_from_one_cut (a b r : ℝ) (ha : 0 < a) (hb : 0 < b) (hr : 0 < r) :
    r + a * (a + 1) / 2 + (r + b * (b + 1) / 2) - (r + (a + b) * (a + b + 1) / 2) = r - a * b := by
  ring

end ElmoreDelayOfARelayChain
